import Mathlib

/-!
# Balance current of a perpendicular spin-valve layer

The free layer of a spin valve is treated as a single macrospin with uniaxial anisotropy. The fixed layer and the applied field are collinear with the initial direction of the magnetization; temperature and field-like torque are left out. The cosine of the angle between the magnetization and its initial direction is u, and x = 1 − u. The applied field along the initial direction, divided by the effective anisotropy field, is hf. The spin-torque efficiency varies with angle as 1/(1 + q·u), which defines the asymmetry q. The balance current (u + hf)(1 + q·u) is the value of the spin-torque coefficient divided by the damping constant at which spin torque and damping torque cancel on a tilted magnetization.
-/

open Real

namespace BalanceCurrentOfAPerpendicularSpin

/-- For x > 0, the balance current at u = 1 − x equals its value (1 + hf)(1 + q) at the initial direction, minus (1 + 2q + q·hf)·x, plus q·x². -/
theorem balance_current_expansion_in_tilt (q hf x : ℝ) (hx : 0 < x) :
    (1 - x + hf) * (1 + q * (1 - x)) = (1 + hf) * (1 + q) - (1 + 2 * q + q * hf) * x + q * x ^ 2 := by
  ring

/-- The derivative of the balance current with respect to u, at fixed field and asymmetry, is 1 + q·hf + 2q·u. -/
theorem deriv_balance_current_wrt_cos_angle (q hf u : ℝ) :
    deriv (fun u ↦ (u + hf) * (1 + q * u)) u = 1 + q * hf + 2 * q * u := by
  have hder : HasDerivAt (fun u ↦ (u + hf) * (1 + q * u)) _ u :=
    ((hasDerivAt_id' _).add_const hf).fun_mul (((hasDerivAt_id' _).const_mul q).const_add 1)
  rw [hder.deriv]
  ring

end BalanceCurrentOfAPerpendicularSpin
